import Mathlib

/-!
# Debye shielding with separate electron and ion temperatures

A charge q > 0 rests in a steady plasma of electrons and singly charged ions, both of undisturbed density n. Each species has a uniform temperature (Tₑ or Tᵢ) and no mean flow, and feels only the mean electric field. The charge is spread evenly over the surface of a ball that reflects all particles, so the plasma stays outside. L is the shielding length.

te and ti are kTₑ and kTᵢ in units of eq/(4πε₀L), pot and y are potentials in units of q/(4πε₀L), and densities are in units of n. r is the distance from the ball's centre, in units of L where the potential is exp(−r)/r (small-ball limit).

Where b and lam occur, r, b and lam share any one length unit: b is the ball's radius, lam is L, and the potential is in units of q/(4πε₀) divided by that length unit.
-/

open Real

namespace DebyeShieldingWithSeparateElectronAnd

/-- For the electron density exp(pot/te) in the small-ball shielded potential exp(−r)/r, the electron pressure gradient equals the electric force on the electrons per volume. -/
theorem electron_pressure_gradient_balances_electric_force (r te pot : ℝ) (hr : 0 < r) (hte : 0 < te) (epot : pot = exp (-r) / r) :
    te * deriv (fun r ↦ exp (exp (-r) / r / te)) r = exp (pot / te) * deriv (fun r ↦ exp (-r) / r) r := by
  subst epot
  have hder1 : HasDerivAt (fun r ↦ exp (exp (-r) / r / te)) _ r :=
    (((hasDerivAt_id' _).fun_neg.exp.fun_div (hasDerivAt_id' _) (by positivity)).div_const te).exp
  have hder2 : HasDerivAt (fun r ↦ exp (-r) / r) _ r :=
    (hasDerivAt_id' _).fun_neg.exp.fun_div (hasDerivAt_id' _) (by positivity)
  rw [hder1.deriv, hder2.deriv]
  field_simp

/-- For the ion density exp(−pot/ti) in the small-ball shielded potential exp(−r)/r, the ion pressure gradient equals the electric force on the ions per volume. -/
theorem ion_pressure_gradient_balances_electric_force (r ti pot : ℝ) (hr : 0 < r) (hti : 0 < ti) (epot : pot = exp (-r) / r) :
    ti * deriv (fun r ↦ exp ((-(exp (-r) / r)) / ti)) r = (-exp ((-pot) / ti)) * deriv (fun r ↦ exp (-r) / r) r := by
  subst epot
  have hder1 : HasDerivAt (fun r ↦ exp ((-(exp (-r) / r)) / ti)) _ r :=
    (((hasDerivAt_id' _).fun_neg.exp.fun_div (hasDerivAt_id' _) (by positivity)).fun_neg.div_const ti).exp
  have hder2 : HasDerivAt (fun r ↦ exp (-r) / r) _ r :=
    (hasDerivAt_id' _).fun_neg.exp.fun_div (hasDerivAt_id' _) (by positivity)
  rw [hder1.deriv, hder2.deriv]
  field_simp

/-- The derivative of the electron density minus the ion density with respect to the potential y, taken at y = 0, is 1/te + 1/ti. -/
theorem deriv_electron_excess_at_zero_potential (te ti : ℝ) (hte : 0 < te) (hti : 0 < ti) :
    deriv (fun y ↦ exp (y / te) - exp ((-y) / ti)) 0 = 1 / te + 1 / ti := by
  have hder : HasDerivAt (fun y ↦ exp (y / te) - exp ((-y) / ti)) _ 0 :=
    ((hasDerivAt_id' _).div_const te).exp.fun_sub ((hasDerivAt_id' _).fun_neg.div_const ti).exp
  rw [hder.deriv]
  simp
  ring

/-- For the potential exp(−(r − b)/lam)/(r(1 + b/lam)) outside the reflecting ball, −r² times its derivative in r is (1 + r/lam) exp(−(r − b)/lam)/(1 + b/lam). By Gauss's law this is the total charge within the distance r, in units of q. -/
theorem enclosed_charge_of_shielded_ball (r b lam : ℝ) (hr : 0 < r) (hb : 0 < b) (hlam : 0 < lam) :
    (-r ^ 2) * deriv (fun r ↦ exp ((-(r - b)) / lam) / (r * (1 + b / lam))) r = (1 + r / lam) * exp ((-(r - b)) / lam) / (1 + b / lam) := by
  have hder : HasDerivAt (fun r ↦ exp ((-(r - b)) / lam) / (r * (1 + b / lam))) _ r :=
    (((hasDerivAt_id' _).sub_const b).fun_neg.div_const lam).exp.fun_div ((hasDerivAt_id' _).mul_const (1 + b / lam)) (by positivity)
  rw [hder.deriv]
  field_simp
  ring

end DebyeShieldingWithSeparateElectronAnd
